import Mathlib

/-!
# Current and conductance of a GaN transistor channel with backscattering

Electrons in a GaN transistor channel of width W obey Boltzmann statistics at temperature T. At the virtual source (the subband-edge maximum), the sheet charge has magnitude Q and both streams have mean speed v_T. A fraction rr of the electrons injected from either reservoir is backscattered. With u = qV/kT (V intrinsic drain voltage, q elementary charge, k Boltzmann's constant), the backward-to-forward flux ratio is rr + (1−rr)·exp(−u). The normalised current I/(WQv_T) is the difference of the fluxes divided by their sum. Write B = (1−rr)/(1+rr).

At zero bias, the channel length LL and backscattering mean free path ll give rr = LL/(LL+ll), and the intrinsic conductance is the ballistic conductance times the transmission ll/(LL+ll). The symbol x denotes this intrinsic conductance, and a is the series access resistance of source and drain together.
-/

open Real

namespace CurrentAndConductanceOfAGan

/-- With backward-to-forward flux ratio rr + (1−rr)·exp(−u), the difference of the fluxes divided by their sum equals B·(1 − exp(−u))/(1 + B·exp(−u)). -/
theorem normalised_current_from_flux_ratio (u rr : ℝ) (hu : 0 < u) (hrr : 0 < rr) (hne : 1 + (rr + (1 - rr) * exp (-u)) ≠ 0)
    (hne1 : 1 + (1 - rr) / (1 + rr) * exp (-u) ≠ 0) :
    (1 - (rr + (1 - rr) * exp (-u))) / (1 + (rr + (1 - rr) * exp (-u))) = (1 - rr) / (1 + rr) * (1 - exp (-u)) / (1 + (1 - rr) / (1 + rr) * exp (-u)) := by
  simp only [Real.exp_add, Real.exp_sub, Real.exp_neg]
  field_simp
  ring

/-- At fixed rr, the derivative of the normalised current with respect to u at u = 0 is (1−rr)/2. -/
theorem normalised_current_slope_at_zero_bias (rr : ℝ) (hrr : 0 < rr) (hne : 1 + rr + (1 - rr) * exp (-0) ≠ 0) :
    deriv (fun u ↦ (1 - rr) * (1 - exp (-u)) / (1 + rr + (1 - rr) * exp (-u))) 0 = (1 - rr) / 2 := by
  have hder : HasDerivAt (fun u ↦ (1 - rr) * (1 - exp (-u)) / (1 + rr + (1 - rr) * exp (-u))) _ 0 :=
    (((hasDerivAt_id' _).fun_neg.exp.const_sub 1).const_mul (1 - rr)).fun_div (((hasDerivAt_id' _).fun_neg.exp.const_mul (1 - rr)).const_add (1 + rr)) (by positivity)
  rw [hder.deriv]
  simp
  ring

/-- At fixed mean free path, the derivative of the logarithm of the transmission with respect to ln LL is −LL/(LL+ll), which is minus the zero-bias backscattering coefficient. -/
theorem transmission_log_derivative_in_channel_length (LL ll : ℝ) (hLL : 0 < LL) (hll : 0 < ll) :
    LL * deriv (fun LL ↦ log (ll / (LL + ll))) LL = (-LL) / (LL + ll) := by
  have hder : HasDerivAt (fun LL ↦ log (ll / (LL + ll))) _ LL :=
    ((hasDerivAt_const _ ll).fun_div ((hasDerivAt_id' _).add_const ll) (by positivity)).log (by positivity)
  rw [hder.deriv]
  field_simp
  ring

/-- At fixed channel length, the derivative of the logarithm of the transmission with respect to ln ll is LL/(LL+ll), the zero-bias backscattering coefficient. -/
theorem transmission_log_derivative_in_mean_free_path (LL ll : ℝ) (hLL : 0 < LL) (hll : 0 < ll) :
    ll * deriv (fun ll ↦ log (ll / (LL + ll))) ll = LL / (LL + ll) := by
  have hder : HasDerivAt (fun ll ↦ log (ll / (LL + ll))) _ ll :=
    ((hasDerivAt_id' _).fun_div ((hasDerivAt_id' _).const_add LL) (by positivity)).log (by positivity)
  rw [hder.deriv]
  field_simp
  ring

/-- The prefactor B of the normalised current, divided by the zero-bias denominator 1 + B, equals (1−rr)/2, half the transmitted fraction. -/
theorem prefactor_over_zero_bias_denominator_eq_half_transmission (rr : ℝ) (hrr : 0 < rr) (hne : 1 + (1 - rr) / (1 + rr) ≠ 0) :
    (1 - rr) / (1 + rr) / (1 + (1 - rr) / (1 + rr)) = (1 - rr) / 2 := by
  field_simp
  ring

/-- At fixed access resistance a, the derivative of the logarithm of the terminal conductance x/(1 + x·a) with respect to ln x is 1/(1 + x·a). -/
theorem terminal_conductance_log_derivative_in_intrinsic_conductance (x a : ℝ) (hx : 0 < x) (ha : 0 < a) :
    x * deriv (fun x ↦ log (x / (1 + x * a))) x = 1 / (1 + x * a) := by
  have hder : HasDerivAt (fun x ↦ log (x / (1 + x * a))) _ x :=
    ((hasDerivAt_id' _).fun_div (((hasDerivAt_id' _).mul_const a).const_add 1) (by positivity)).log (by positivity)
  rw [hder.deriv]
  field_simp
  ring

end CurrentAndConductanceOfAGan
